import Mathlib

/-!
# Drift velocity of electrons with hot phonons

Electrons in a channel, with mass m, charge magnitude q and sheet density n, drift steadily in a field F. They lose energy and momentum only to phonons of energy ħω, and each emission or absorption randomises their direction. The M coupled phonon modes per area share one occupation, whose excess over the thermal value N₀ decays with lifetime τ. Energy, momentum and phonon balance then give b w³ + a w² = 1, which is taken as the starting point.

Here w is the drift velocity divided by v₀ = √(ħω/m), a = 1 + 2N₀ is the thermal term, and b = 2τnqFv₀/(ħωM) is the build-up coefficient. The share of phonon build-up in the sum a + b w is s = b w³ = 1 − a w².
-/

open Real

namespace DriftVelocityOfElectronsWithHot

/-- At fixed thermal term a, the build-up coefficient (1 − a w²)/w³ belonging to the velocity w has the logarithmic slope −(2 + s)/s in w, with s = 1 − a w². -/
theorem log_slope_of_buildup_coefficient_in_velocity (w a : ℝ) (hw : 0 < w) (ha : 0 < a) (hne : 1 - a * w ^ 2 ≠ 0) :
    w * deriv (fun w ↦ log ((1 - a * w ^ 2) / w ^ 3)) w = (-(2 + (1 - a * w ^ 2))) / (1 - a * w ^ 2) := by
  have hder : HasDerivAt (fun w ↦ log ((1 - a * w ^ 2) / w ^ 3)) _ w :=
    (((((hasDerivAt_id' _).fun_pow 2).const_mul a).const_sub 1).fun_div ((hasDerivAt_id' _).fun_pow 3) (by positivity)).log (by positivity)
  rw [hder.deriv]
  field_simp
  ring

/-- At fixed build-up coefficient b, the thermal term (1 − b w³)/w² belonging to the velocity w has the logarithmic slope −(2 + s)/(1 − s) in w, with s = b w³. -/
theorem log_slope_of_thermal_term_in_velocity (w b : ℝ) (hw : 0 < w) (hb : 0 < b) (hne : 1 - b * w ^ 3 ≠ 0) :
    w * deriv (fun w ↦ log ((1 - b * w ^ 3) / w ^ 2)) w = (-(2 + b * w ^ 3)) / (1 - b * w ^ 3) := by
  have hder : HasDerivAt (fun w ↦ log ((1 - b * w ^ 3) / w ^ 2)) _ w :=
    (((((hasDerivAt_id' _).fun_pow 3).const_mul b).const_sub 1).fun_div ((hasDerivAt_id' _).fun_pow 2) (by positivity)).log (by positivity)
  rw [hder.deriv]
  field_simp
  ring

end DriftVelocityOfElectronsWithHot
